import Mathlib

/-!
# Capacitances and terminal charge in table and neural-network device models

A quasi-static three-terminal device has voltages x and y, measured from the reference terminal. The capacitive current into one terminal is C₁·dx/dt + C₂·dy/dt. The continuously differentiable capacitances derive from a charge Q if C₁ = ∂Q/∂x and C₂ = ∂Q/∂y, which requires the defect ∂C₂/∂x − ∂C₁/∂y to vanish.

Three models appear. On the voltage plane without its origin, C₁ = −kap·y/(x²+y²) and C₂ = kap·x/(x²+y²), where kap is a constant charge. In a table cell, x and y are local voltages; p0, p1, p2, p3 and r0, r1, r2, r3 are the coefficients of 1, x, y, xy in C₁ and C₂ respectively. In a network, a tanh neuron has argument zz = wa·x + wb·y + bb, with input weights wa, wb and offset bb. It is tied if its output weights to C₁ and C₂ are lam·wa and lam·wb, with a common factor lam.
-/

open Real

namespace CapacitancesAndTerminalChargeInTable

/-- For positive kap and away from the origin, the capacitance C₂ = kap·x/(x²+y²) has the derivative kap·(y²−x²)/(x²+y²)² with respect to the voltage x. -/
theorem punctured_plane_capacitance_cross_derivative (x y kap : ℝ) (hkap : 0 < kap) (hne : x ^ 2 + y ^ 2 ≠ 0) (hne1 : (x ^ 2 + y ^ 2) ^ 2 ≠ 0) :
    deriv (fun x ↦ kap * (x / (x ^ 2 + y ^ 2))) x = kap * (y ^ 2 - x ^ 2) / (x ^ 2 + y ^ 2) ^ 2 := by
  have hder : HasDerivAt (fun x ↦ kap * (x / (x ^ 2 + y ^ 2))) _ x :=
    ((hasDerivAt_id' _).fun_div (((hasDerivAt_id' _).fun_pow 2).add_const (y ^ 2)) hne).const_mul kap
  rw [hder.deriv]
  ring

/-- For bilinearly interpolated capacitances in a table cell, the defect ∂C₂/∂x − ∂C₁/∂y equals r1 − p2 + r3·y − p3·x. -/
theorem defect_of_bilinear_capacitances (x y p0 p1 p2 p3 r0 r1 r2 r3 : ℝ) :
    deriv (fun x ↦ r0 + r1 * x + r2 * y + r3 * x * y) x - deriv (fun y ↦ p0 + p1 * x + p2 * y + p3 * x * y) y = r1 - p2 + r3 * y - p3 * x := by
  have hder1 : HasDerivAt (fun x ↦ r0 + r1 * x + r2 * y + r3 * x * y) _ x :=
    ((((hasDerivAt_id' _).const_mul r1).const_add r0).add_const (r2 * y)).fun_add (((hasDerivAt_id' _).const_mul r3).mul_const y)
  have hder2 : HasDerivAt (fun y ↦ p0 + p1 * x + p2 * y + p3 * x * y) _ y :=
    (((hasDerivAt_id' _).const_mul p2).const_add (p0 + p1 * x)).fun_add ((hasDerivAt_id' _).const_mul (p3 * x))
  rw [hder1.deriv, hder2.deriv]
  ring

/-- The derivative of the charge term lam·ln(cosh zz) with respect to the voltage x is lam·wa·tanh zz, the contribution of a tied neuron to C₁. -/
theorem tied_neuron_charge_derivative_first_voltage (x y wa wb bb lam zz : ℝ) (ezz : zz = wa * x + wb * y + bb) :
    deriv (fun x ↦ lam * log (cosh (wa * x + wb * y + bb))) x = lam * wa * tanh zz := by
  subst ezz
  have hder : HasDerivAt (fun x ↦ lam * log (cosh (wa * x + wb * y + bb))) _ x :=
    (((((hasDerivAt_id' _).const_mul wa).add_const (wb * y)).add_const bb).cosh.log (by positivity)).const_mul lam
  rw [hder.deriv]
  rw [Real.tanh_eq_sinh_div_cosh]
  field_simp

/-- The derivative of the charge term lam·ln(cosh zz) with respect to the voltage y is lam·wb·tanh zz, the contribution of a tied neuron to C₂. -/
theorem tied_neuron_charge_derivative_second_voltage (x y wa wb bb lam zz : ℝ) (ezz : zz = wa * x + wb * y + bb) :
    deriv (fun y ↦ lam * log (cosh (wa * x + wb * y + bb))) y = lam * wb * tanh zz := by
  subst ezz
  have hder : HasDerivAt (fun y ↦ lam * log (cosh (wa * x + wb * y + bb))) _ y :=
    (((((hasDerivAt_id' _).const_mul wb).const_add (wa * x)).add_const bb).cosh.log (by positivity)).const_mul lam
  rw [hder.deriv]
  rw [Real.tanh_eq_sinh_div_cosh]
  field_simp

end CapacitancesAndTerminalChargeInTable
